import Mathlib

/-!
# The MR-AQCC factor from counting electron pairs

The averaged quadratic coupled-cluster (AQCC) functional shifts the equations for excited coefficients by gε, where ε is the correlation energy. Here n is the number of correlated electrons, treated as a positive real. Of the M = n(n−1)/2 electron pairs, a double excitation leaves M′ = (n−2)(n−3)/2 available and blocks the rest, testing exclusion on occupied orbitals alone. Each pair's shift is the sum of the energies of the pairs it blocks; the unweighted mean of these shifts gives g = 1 − M′/M.

For n/2 identical, noninteracting two-electron fragments with localised orbitals, the n/2 pairs within fragments have shift 2/n and the n(n−2)/2 pairs spanning two fragments have shift 4/n, in units of ε. The value 2/n is the factor of the averaged coupled-pair functional (ACPF). These counts and shifts are premises; the theorems are algebraic identities between them.
-/

open Real

namespace TheMrAqccFactorFromCounting

/-- For n ≠ 1, the AQCC factor 1 − M′/M equals (4n − 6)/(n(n − 1)). -/
theorem aqcc_factor_closed_form (n : ℝ) (hn : 0 < n) (hne : n * (n - 1) ≠ 0) :
    1 - (n - 2) * (n - 3) / (n * (n - 1)) = (4 * n - 6) / (n * (n - 1)) := by
  grind

/-- The number of pairs blocked by a double excitation, M − M′, equals 2n − 3. -/
theorem blocked_pair_count (n : ℝ) (hn : 0 < n) :
    n * (n - 1) / 2 - (n - 2) * (n - 3) / 2 = 2 * n - 3 := by
  ring

/-- For n ≠ 1, the mean over all M pairs of the shift 2/n for the n/2 pairs within fragments and 4/n for the n(n − 2)/2 pairs spanning two fragments equals the AQCC factor (4n − 6)/(n(n − 1)). -/
theorem mean_fragment_shift_eq_aqcc_factor (n : ℝ) (hn : 0 < n) (hne : n * (n - 1) / 2 ≠ 0) (hne1 : n * (n - 1) ≠ 0) :
    (n / 2 * (2 / n) + n * (n - 2) / 2 * (4 / n)) / (n * (n - 1) / 2) = (4 * n - 6) / (n * (n - 1)) := by
  field_simp
  ring

/-- For n ≠ 1, the AQCC factor divided by the ACPF factor 2/n equals 1 + (n − 2)/(n − 1). -/
theorem aqcc_to_acpf_factor_ratio (n : ℝ) (hn : 0 < n) (hne : n * (n - 1) ≠ 0) (hne1 : n - 1 ≠ 0) :
    (4 * n - 6) / (n * (n - 1)) / (2 / n) = 1 + (n - 2) / (n - 1) := by
  field_simp
  ring

end TheMrAqccFactorFromCounting
